import Mathlib

/-!
# Langmuir coverage and the temperature and pressure dependence of HF attack on an oxide

HF gas adsorbs on independent, equivalent sites of an oxide, one molecule per site. At adsorption equilibrium (consumption neglected) the coverage is q = x/(1+x), with x = Kx·px·exp(Hx/Tx). The oxide is removed at the rate r = Ax·exp(−Ex/Tx)·q^mx.

Here px is the HF pressure, Tx is RT (gas constant times temperature), Hx the molar heat released on adsorption, Ex the molar activation energy, Kx the adsorption constant's prefactor, Ax the rate prefactor times the site density, and mx the number of adsorbed molecules in the rate-setting step. Empty sites fill at rate kax·px and occupied sites empty at rate kdx, so x = kax·px/kdx. Both q0 and qT denote equilibrium coverage, zx is any coverage, and xx is a value of x. At molar gas concentration Cx the pressure is Cx·Tx, and x is written xC. All these quantities are positive.
-/

open Real

namespace LangmuirCoverageAndTheTemperatureAnd

/-- At the Langmuir coverage q0 = x/(1+x), with x = kax·px/kdx, adsorption on empty sites equals desorption from occupied sites. -/
theorem langmuir_coverage_balances_adsorption_and_desorption (px kax kdx q0 : ℝ) (hpx : 0 < px) (hkax : 0 < kax) (hkdx : 0 < kdx)
    (eq0 : q0 = kax * px / kdx / (1 + kax * px / kdx)) :
    kax * px * (1 - q0) = kdx * q0 := by
  subst eq0
  field_simp
  ring

/-- For the Langmuir coverage q = xx/(1+xx), the logarithmic derivative d ln q/d ln xx equals the empty fraction 1 − q. -/
theorem log_derivative_of_coverage_eq_empty_fraction (xx : ℝ) (hxx : 0 < xx) :
    xx * deriv (fun xx ↦ log (xx / (1 + xx))) xx = 1 - xx / (1 + xx) := by
  have hder : HasDerivAt (fun xx ↦ log (xx / (1 + xx))) _ xx :=
    ((hasDerivAt_id' _).fun_div ((hasDerivAt_id' _).const_add 1) (by positivity)).log (by positivity)
  rw [hder.deriv]
  field_simp

/-- At fixed pressure, the derivative of the equilibrium coverage with respect to Tx = RT is −Hx·qT·(1 − qT)/Tx². -/
theorem coverage_temperature_derivative_at_fixed_pressure (Hx Tx px Kx qT : ℝ) (hHx : 0 < Hx) (hTx : 0 < Tx) (hpx : 0 < px) (hKx : 0 < Kx)
    (eqT : qT = Kx * px * exp (Hx / Tx) / (1 + Kx * px * exp (Hx / Tx))) :
    deriv (fun Tx ↦ Kx * px * exp (Hx / Tx) / (1 + Kx * px * exp (Hx / Tx))) Tx = (-Hx) * qT * (1 - qT) / Tx ^ 2 := by
  subst eqT
  have hder : HasDerivAt (fun Tx ↦ Kx * px * exp (Hx / Tx) / (1 + Kx * px * exp (Hx / Tx))) _ Tx :=
    (((hasDerivAt_const _ Hx).fun_div (hasDerivAt_id' _) (by positivity)).exp.const_mul (Kx * px)).fun_div ((((hasDerivAt_const _ Hx).fun_div (hasDerivAt_id' _) (by positivity)).exp.const_mul (Kx * px)).const_add 1) (by positivity)
  rw [hder.deriv]
  field_simp
  ring

/-- At fixed pressure, the apparent activation energy Tx²·∂(ln r)/∂Tx equals Ex − mx·Hx·(1 − qT). -/
theorem apparent_activation_energy_at_fixed_pressure (Ex Hx Tx px Kx Ax mx qT : ℝ) (hEx : 0 < Ex) (hHx : 0 < Hx) (hTx : 0 < Tx) (hpx : 0 < px)
    (hKx : 0 < Kx) (hAx : 0 < Ax) (hmx : 0 < mx)
    (eqT : qT = Kx * px * exp (Hx / Tx) / (1 + Kx * px * exp (Hx / Tx))) :
    Tx ^ 2 * deriv (fun Tx ↦ log Ax - Ex / Tx + mx * log (Kx * px * exp (Hx / Tx) / (1 + Kx * px * exp (Hx / Tx)))) Tx = Ex - mx * Hx * (1 - qT) := by
  subst eqT
  have hder : HasDerivAt (fun Tx ↦ log Ax - Ex / Tx + mx * log (Kx * px * exp (Hx / Tx) / (1 + Kx * px * exp (Hx / Tx)))) _ Tx :=
    (((hasDerivAt_const _ Ex).fun_div (hasDerivAt_id' _) (by positivity)).const_sub (log Ax)).fun_add ((((((hasDerivAt_const _ Hx).fun_div (hasDerivAt_id' _) (by positivity)).exp.const_mul (Kx * px)).fun_div ((((hasDerivAt_const _ Hx).fun_div (hasDerivAt_id' _) (by positivity)).exp.const_mul (Kx * px)).const_add 1) (by positivity)).log (by positivity)).const_mul mx)
  rw [hder.deriv]
  field_simp
  ring

/-- At fixed temperature, the reaction order in HF, px·∂(ln r)/∂px, equals mx·(1 − qT). -/
theorem reaction_order_eq_m_times_empty_fraction (Ex Hx Tx px Kx Ax mx qT : ℝ) (hEx : 0 < Ex) (hHx : 0 < Hx) (hTx : 0 < Tx) (hpx : 0 < px)
    (hKx : 0 < Kx) (hAx : 0 < Ax) (hmx : 0 < mx)
    (eqT : qT = Kx * px * exp (Hx / Tx) / (1 + Kx * px * exp (Hx / Tx))) :
    px * deriv (fun px ↦ log Ax - Ex / Tx + mx * log (Kx * px * exp (Hx / Tx) / (1 + Kx * px * exp (Hx / Tx)))) px = mx * (1 - qT) := by
  subst eqT
  have hder : HasDerivAt (fun px ↦ log Ax - Ex / Tx + mx * log (Kx * px * exp (Hx / Tx) / (1 + Kx * px * exp (Hx / Tx)))) _ px :=
    ((((((hasDerivAt_id' _).const_mul Kx).mul_const (exp (Hx / Tx))).fun_div ((((hasDerivAt_id' _).const_mul Kx).mul_const (exp (Hx / Tx))).const_add 1) (by positivity)).log (by positivity)).const_mul mx).const_add (log Ax - Ex / Tx)
  rw [hder.deriv]
  field_simp

/-- Let θ = Hx/ln(xx/(Kx·px)), the solution for Tx of x = xx, with the logarithm assumed nonzero. At fixed xx, that is, at fixed coverage, px·dθ/dpx = θ²/Hx. -/
theorem pressure_shift_of_temperature_at_fixed_coverage (Hx px Kx xx : ℝ) (hHx : 0 < Hx) (hpx : 0 < px) (hKx : 0 < Kx) (hxx : 0 < xx)
    (hne : log (xx / (Kx * px)) ≠ 0) :
    px * deriv (fun px ↦ Hx / log (xx / (Kx * px))) px = (Hx / log (xx / (Kx * px))) ^ 2 / Hx := by
  have hder : HasDerivAt (fun px ↦ Hx / log (xx / (Kx * px))) _ px :=
    (hasDerivAt_const _ Hx).fun_div (((hasDerivAt_const _ xx).fun_div ((hasDerivAt_id' _).const_mul Kx) (by positivity)).log (by positivity)) hne
  rw [hder.deriv]
  field_simp
  ring

/-- At fixed gas concentration, the apparent activation energy Tx²·∂ln(r/Ax)/∂Tx equals Ex − mx·(Hx − Tx)/(1 + xC). -/
theorem apparent_activation_energy_at_fixed_concentration (Ex Hx Tx Kx mx Cx xC : ℝ) (hEx : 0 < Ex) (hHx : 0 < Hx) (hTx : 0 < Tx) (hKx : 0 < Kx)
    (hmx : 0 < mx) (hCx : 0 < Cx) (exC : xC = Kx * Cx * Tx * exp (Hx / Tx)) :
    Tx ^ 2 * deriv (fun Tx ↦ (-Ex) / Tx + mx * log (Kx * Cx * Tx * exp (Hx / Tx) / (1 + Kx * Cx * Tx * exp (Hx / Tx)))) Tx = Ex - mx * (Hx - Tx) / (1 + xC) := by
  subst exC
  have hder : HasDerivAt (fun Tx ↦ (-Ex) / Tx + mx * log (Kx * Cx * Tx * exp (Hx / Tx) / (1 + Kx * Cx * Tx * exp (Hx / Tx)))) _ Tx :=
    ((hasDerivAt_const _ (-Ex)).fun_div (hasDerivAt_id' _) (by positivity)).fun_add ((((((hasDerivAt_id' _).const_mul (Kx * Cx)).fun_mul ((hasDerivAt_const _ Hx).fun_div (hasDerivAt_id' _) (by positivity)).exp).fun_div ((((hasDerivAt_id' _).const_mul (Kx * Cx)).fun_mul ((hasDerivAt_const _ Hx).fun_div (hasDerivAt_id' _) (by positivity)).exp).const_add 1) (by positivity)).log (by positivity)).const_mul mx)
  rw [hder.deriv]
  field_simp
  ring

/-- At coverage zx, the rate of adsorption minus desorption, divided by kax·px, equals 1 − zx/q0, the relative deficit from the equilibrium coverage. -/
theorem net_adsorption_eq_relative_coverage_deficit (px kax kdx zx q0 : ℝ) (hpx : 0 < px) (hkax : 0 < kax) (hkdx : 0 < kdx) (hzx : 0 < zx)
    (eq0 : q0 = kax * px / kdx / (1 + kax * px / kdx)) :
    (kax * px * (1 - zx) - kdx * zx) / (kax * px) = 1 - zx / q0 := by
  subst eq0
  field_simp
  ring

end LangmuirCoverageAndTheTemperatureAnd
